import Mathlib

/-!
# Clearing a layer by edge etching from initial and new defects

A layer without outer border is etched sideways from point defects, placed as a Poisson process. Their circular pits grow and merge. n is the number of initial defects per area, J the number of new defects per area of remaining layer and per cycle, v the distance an edge advances per cycle, and m the continuous number of cycles. The expected fraction left, θ, obeys −ln θ = π n v² m² + π J v² m³/3.

With w = π n v² and u = π J v² m, the relative loss rate is h = −(dθ/dm)/θ = m(2w + u), and h′ = dh/dm.

In a stepwise version, edges advance once per cycle and the new defects of a cycle appear together. After M cycles, the sum over cycles of the squared number of steps made by that cycle's new pits replaces m³/3.
-/

open Real

namespace ClearingALayerByEdgeEtching

/-- At fixed w, the quantity m²h′/h² = (2w + 2u)/(2w + u)² has the derivative −2u/(2w + u)³ with respect to u. -/
theorem deriv_scaled_loss_rate_ratio (u w : ℝ) (hu : 0 < u) (hw : 0 < w) :
    deriv (fun u ↦ (2 * w + 2 * u) / (2 * w + u) ^ 2) u = (-2) * u / (2 * w + u) ^ 3 := by
  have hder : HasDerivAt (fun u ↦ (2 * w + 2 * u) / (2 * w + u) ^ 2) _ u :=
    (((hasDerivAt_id' _).const_mul 2).const_add (2 * w)).fun_div (((hasDerivAt_id' _).const_add (2 * w)).fun_pow 2) (by positivity)
  rw [hder.deriv]
  field_simp
  ring

/-- For new defects that appear just before each step, the sum of squares in its closed form M(M + 1)(2M + 1)/6, divided by the continuous value M³/3, is 1 + 3/(2M) + 1/(2M²). -/
theorem relative_sum_defects_before_step (M : ℝ) (hM : 0 < M) :
    3 * (M * (M + 1) * (2 * M + 1) / 6) / M ^ 3 = 1 + 3 / (2 * M) + 1 / (2 * M ^ 2) := by
  field_simp
  ring

/-- For new defects that appear just after each step, the sum of squares in its closed form M(M − 1)(2M − 1)/6, divided by the continuous value M³/3, is 1 − 3/(2M) + 1/(2M²). -/
theorem relative_sum_defects_after_step (M : ℝ) (hM : 0 < M) :
    3 * (M * (M - 1) * (2 * M - 1) / 6) / M ^ 3 = 1 - 3 / (2 * M) + 1 / (2 * M ^ 2) := by
  field_simp
  ring

/-- The new-defect term of −ln θ, taken at m + n/J cycles, equals the new-defect and initial-defect terms at m cycles plus π n² v² m/J and π n³ v²/(3J²). -/
theorem new_defect_term_at_shifted_cycle_count (n J v m : ℝ) (hn : 0 < n) (hJ : 0 < J) (hv : 0 < v) (hm : 0 < m) :
    π * J * v ^ 2 / 3 * (m + n / J) ^ 3 = π * J * v ^ 2 * m ^ 3 / 3 + π * n * v ^ 2 * m ^ 2 + π * n ^ 2 * v ^ 2 * m / J + π * n ^ 3 * v ^ 2 / (3 * J ^ 2) := by
  field_simp
  ring

end ClearingALayerByEdgeEtching
